# Efficiency at maximum work of a high-temperature qubit Otto engine: half the Carnot value c at fixed hot gap, c/(2 − c) at fixed cold gap

"Maximum work" is taken here with one energy gap held fixed while the other ranges over all real numbers. Some such constraint is needed, because doubling both gaps multiplies the high-temperature work by four, so that work has no maximum over the two gaps together. Either gap can be the fixed one, and the two choices give different efficiencies.

The hot and cold baths have temperatures Th > Tc > 0, measured in energy units, and the Carnot efficiency is c = 1 − Tc/Th. The qubit has gap x at the hot bath and gap y at the cold bath. It thermalises fully at each bath, and its populations stay frozen while the gap changes. Cycle duration, and hence power, does not enter.

```lean
import Mathlib

open Filter Topology

namespace QubitOttoMaximumWork

noncomputable section
```

## From thermal populations to a quadratic work

With the ground state at energy zero, a qubit of gap D at temperature T is excited with probability

p(D, T) = 1/(1 + exp(D/T)).

```lean
/-- Excited-state population of a qubit with gap `D` in equilibrium at temperature `T`
(Boltzmann constant one). -/
def population (D T : ℝ) : ℝ := 1 / (1 + Real.exp (D / T))
```

Write p_h = p(x, Th) and p_c = p(y, Tc). The hot bath supplies the energy x(p_h − p_c), and the cold bath receives y(p_h − p_c). The difference is the work delivered per cycle:

W = (x − y)(p_h − p_c).

```lean
/-- Work per cycle of the qubit Otto engine with hot gap `x` and cold gap `y`. -/
def qubitWork (Th Tc x y : ℝ) : ℝ := (x - y) * (population x Th - population y Tc)
```

For gaps small compared with the temperatures, p(D, T) ≈ 1/2 − D/(4T), so W ≈ w/4 with

w(x, y) = (x − y)(y/Tc − x/Th).

```lean
/-- High-temperature Otto work, in units where a factor `1/4` is dropped. -/
def ottoWork (Th Tc x y : ℝ) : ℝ := (x - y) * (y / Tc - x / Th)
```

The same expansion of the heat from the hot bath, with the same factor 1/4 removed, gives

q(x, y) = x(y/Tc − x/Th).

```lean
/-- High-temperature heat drawn from the hot bath, in the same units as `ottoWork`. -/
def hotHeat (Th Tc x y : ℝ) : ℝ := x * (y / Tc - x / Th)
```

The efficiency is defined as the quotient w/q, so that its dependence on the gaps alone is a result and not a definition.

```lean
/-- Efficiency: work delivered per heat drawn from the hot bath. -/
def efficiency (Th Tc x y : ℝ) : ℝ := ottoWork Th Tc x y / hotHeat Th Tc x y
```

The Carnot efficiency c is the reference value.

```lean
/-- The Carnot efficiency between the two baths. -/
def carnot (Th Tc : ℝ) : ℝ := 1 - Tc / Th
```

The expansion of the population rests on one derivative. Scale the gap as sx and put u = sx/T. Then

d/ds [1/(1 + eᵘ)] = −(x/T) eᵘ/(1 + eᵘ)²,

which equals −x/(4T) at s = 0. The proof assembles this from the derivative of the exponential and the quotient rule, then evaluates at zero.

```lean
/-- Linear response of the thermal population to a small gap `s * x`. -/
theorem population_hasDerivAt (x T : ℝ) :
    HasDerivAt (fun s : ℝ => population (s * x) T) (-(x / (4 * T))) 0 := by
  have h1 : HasDerivAt (fun s : ℝ => s * x / T) (x / T) 0 :=
    (((hasDerivAt_id' (0 : ℝ)).mul_const x).div_const T).congr_deriv (by ring)
  have h2 := h1.exp.const_add 1
  have hne : (1 : ℝ) + Real.exp (0 * x / T) ≠ 0 := by positivity
  unfold population
  refine ((hasDerivAt_const (0 : ℝ) (1 : ℝ)).fun_div h2 hne).congr_deriv ?_
  simp only [zero_mul, zero_div, Real.exp_zero]
  ring
```

Scaling both gaps by s at fixed temperatures gives

W(sx, sy)/s² = (x − y) · [p(sx, Th) − p(sy, Tc)]/s.

At s = 0 both populations are 1/2, so the last factor is a difference quotient. It tends to (y/Tc − x/Th)/4, and the whole expression tends to w(x, y)/4. In Lean, `hasDerivAt_iff_tendsto_slope` turns the derivative into this limit, and `𝓝[≠] 0` says that s approaches zero without being zero.

```lean
/-- When both gaps are scaled by `s → 0` at fixed temperatures, the exact qubit work
divided by `s ^ 2` tends to one quarter of `ottoWork`. -/
theorem qubitWork_high_temperature (Th Tc x y : ℝ) :
    Tendsto (fun s : ℝ => qubitWork Th Tc (s * x) (s * y) / s ^ 2) (𝓝[≠] 0)
      (𝓝 (ottoWork Th Tc x y / 4)) := by
  have hf := (population_hasDerivAt x Th).fun_sub (population_hasDerivAt y Tc)
  have ht := (hasDerivAt_iff_tendsto_slope.mp hf).const_mul (x - y)
  have hv : (x - y) * (-(x / (4 * Th)) - -(y / (4 * Tc))) = ottoWork Th Tc x y / 4 := by
    unfold ottoWork
    ring
  rw [hv] at ht
  refine ht.congr' ?_
  filter_upwards [self_mem_nhdsWithin] with s hs
  have hs' : s ≠ 0 := hs
  -- at zero gap both populations are one half
  have p0 : population (0 * x) Th - population (0 * y) Tc = 0 := by simp [population]
  simp only [slope_def_field, qubitWork]
  rw [p0, sub_zero, sub_zero]
  generalize population (s * x) Th = P
  generalize population (s * y) Tc = Q
  field_simp
```

The limit is taken at fixed x and y. It justifies w as the leading term of the work, but it does not locate the optimal gaps of the exact W.

## Efficiency as a ratio of gaps

If x ≠ 0 and y/Tc ≠ x/Th, the common factor cancels:

w/q = (x − y)/x = 1 − y/x.

The second condition says that heat is actually exchanged. Without it the quotient would be 0/0, to which Lean assigns the value 0.

```lean
/-- Whenever heat is exchanged with the hot bath, the efficiency is one minus the ratio
of the cold gap to the hot gap. -/
theorem efficiency_eq {Th Tc x y : ℝ} (hx : x ≠ 0) (h : y / Tc ≠ x / Th) :
    efficiency Th Tc x y = 1 - y / x := by
  unfold efficiency ottoWork hotHeat
  rw [mul_div_mul_right _ _ (sub_ne_zero.mpr h), sub_div, div_self hx]
```

## Completing the square in either gap

At fixed x, the work is a downward parabola in y,

w = −(1/Tc)(y − x)(y − xTc/Th).

Its vertex lies midway between the roots, at y = x(Th + Tc)/(2Th), and half the distance between the roots is x(Th − Tc)/(2Th). Hence

w = x²(Th − Tc)²/(4Th²Tc) − (y − x(Th + Tc)/(2Th))²/Tc.

At fixed y the roots in x are y and yTh/Tc, and the same reasoning gives

w = y²(Th − Tc)²/(4Tc²Th) − (x − y(Th + Tc)/(2Tc))²/Th.

Lean checks both identities by clearing denominators and comparing polynomials.

```lean
/-- The work as a maximal value minus a square, in the cold gap and in the hot gap. -/
theorem ottoWork_squares {Th Tc : ℝ} (hh : 0 < Th) (hc : 0 < Tc) (x y : ℝ) :
    ottoWork Th Tc x y = x ^ 2 * (Th - Tc) ^ 2 / (4 * Th ^ 2 * Tc)
        - (y - x * (Th + Tc) / (2 * Th)) ^ 2 / Tc ∧
    ottoWork Th Tc x y = y ^ 2 * (Th - Tc) ^ 2 / (4 * Tc ^ 2 * Th)
        - (x - y * (Th + Tc) / (2 * Tc)) ^ 2 / Th := by
  unfold ottoWork
  constructor <;> field_simp <;> ring
```

In the first form only the square depends on y, so w is largest exactly when the square vanishes. The condition `∀ y', ottoWork Th Tc x y' ≤ ottoWork Th Tc x y` says that y is at least as good as every competing y'. The forward direction of the proof compares y with the vertex, which forces the square to be zero. The reverse direction uses only that squares are nonnegative. The maximiser therefore exists and is unique, and for x > 0 it is positive, so admitting negative competitors does not change the physical optimum.

```lean
/-- At fixed hot gap `x`, the cold gap `y` maximises the work exactly when
`y = x (Th + Tc) / (2 Th)`. -/
theorem cold_gap_optimal_iff {Th Tc : ℝ} (hh : 0 < Th) (hc : 0 < Tc) (x y : ℝ) :
    (∀ y', ottoWork Th Tc x y' ≤ ottoWork Th Tc x y) ↔ y = x * (Th + Tc) / (2 * Th) := by
  constructor
  · intro h
    have h1 := h (x * (Th + Tc) / (2 * Th))
    rw [(ottoWork_squares hh hc x y).1, (ottoWork_squares hh hc x _).1, sub_self] at h1
    have h2 : (y - x * (Th + Tc) / (2 * Th)) ^ 2 ≤ 0 := by
      by_contra hn
      have h3 := div_pos (not_le.mp hn) hc
      have h4 : (0 : ℝ) ^ 2 / Tc = 0 := by simp
      linarith
    have h5 := (pow_eq_zero_iff two_ne_zero).mp (le_antisymm h2 (sq_nonneg _))
    linarith
  · intro hy y'
    have h0 : (y - x * (Th + Tc) / (2 * Th)) ^ 2 / Tc = 0 := by
      rw [sub_eq_zero.mpr hy]; simp
    have h1 : 0 ≤ (y' - x * (Th + Tc) / (2 * Th)) ^ 2 / Tc := div_nonneg (sq_nonneg _) hc.le
    rw [(ottoWork_squares hh hc x y').1, (ottoWork_squares hh hc x y).1, h0]
    linarith
```

For the hot gap no second calculation is needed. Exchanging the baths together with the gaps leaves the work unchanged,

w(x, y; Th, Tc) = w(y, x; Tc, Th),

and the previous result applies with the roles reversed.

```lean
/-- At fixed cold gap `y`, the hot gap `x` maximises the work exactly when
`x = y (Th + Tc) / (2 Tc)`. -/
theorem hot_gap_optimal_iff {Th Tc : ℝ} (hh : 0 < Th) (hc : 0 < Tc) (x y : ℝ) :
    (∀ x', ottoWork Th Tc x' y ≤ ottoWork Th Tc x y) ↔ x = y * (Th + Tc) / (2 * Tc) := by
  -- exchanging the baths together with the gaps leaves the work unchanged
  have hs : ∀ a b, ottoWork Th Tc a b = ottoWork Tc Th b a := by
    intro a b
    unfold ottoWork
    ring
  simp only [hs]
  rw [cold_gap_optimal_iff hc hh y x, add_comm Tc Th]
```

## The two efficiencies

At fixed x > 0, inserting y = x(Th + Tc)/(2Th) gives

x − y = x(Th − Tc)/(2Th),
y/Tc − x/Th = x(Th − Tc)/(2ThTc).

Both factors are positive, so the work is positive and heat flows in from the hot bath. The efficiency is

1 − y/x = (Th − Tc)/(2Th) = c/2.

At fixed y > 0, inserting x = y(Th + Tc)/(2Tc) gives

x − y = y(Th − Tc)/(2Tc),
y/Tc − x/Th = y(Th − Tc)/(2ThTc),

again both positive, and

1 − y/x = (Th − Tc)/(Th + Tc) = c/(2 − c),

because 2 − c = (Th + Tc)/Th.

The theorem states these as two implications. Each assumes that the fixed gap is positive and that the other gap is optimal, and each concludes that the work is positive and the efficiency has the stated value. In the proof, `hxy` and `hg` are the two displayed factors, and `hp` supplies the nonzero heat required by `efficiency_eq`.

```lean
/-- Efficiency at maximum work: optimising the cold gap at fixed hot gap gives `c / 2`,
optimising the hot gap at fixed cold gap gives `c / (2 - c)`, with `c` the Carnot
efficiency; the work is positive in both cases. -/
theorem efficiency_at_maximum_work {Th Tc : ℝ} (hc : 0 < Tc) (hT : Tc < Th) :
    (∀ x y, 0 < x → (∀ y', ottoWork Th Tc x y' ≤ ottoWork Th Tc x y) →
      0 < ottoWork Th Tc x y ∧ efficiency Th Tc x y = carnot Th Tc / 2) ∧
    (∀ x y, 0 < y → (∀ x', ottoWork Th Tc x' y ≤ ottoWork Th Tc x y) →
      0 < ottoWork Th Tc x y ∧
        efficiency Th Tc x y = carnot Th Tc / (2 - carnot Th Tc)) := by
  have hh : 0 < Th := hc.trans hT
  have hd : 0 < Th - Tc := sub_pos.mpr hT
  have hsum : Th + Tc ≠ 0 := by positivity
  constructor
  · intro x y hx hmax
    have hy := (cold_gap_optimal_iff hh hc x y).mp hmax
    -- the population difference is positive at the optimum
    have hg : y / Tc - x / Th = x * (Th - Tc) / (2 * Th * Tc) := by
      rw [hy]; field_simp; ring
    have hp : 0 < y / Tc - x / Th := by
      rw [hg]; exact div_pos (mul_pos hx hd) (by positivity)
    have hxy : x - y = x * (Th - Tc) / (2 * Th) := by
      rw [hy]; field_simp; ring
    refine ⟨mul_pos ?_ hp, ?_⟩
    · rw [hxy]; exact div_pos (mul_pos hx hd) (by positivity)
    · rw [efficiency_eq hx.ne' (sub_ne_zero.mp hp.ne'), hy]
      unfold carnot
      field_simp
      ring
  · intro x y hy hmax
    have hx := (hot_gap_optimal_iff hh hc x y).mp hmax
    have hx0 : 0 < x := by rw [hx]; positivity
    have hg : y / Tc - x / Th = y * (Th - Tc) / (2 * Th * Tc) := by
      rw [hx]; field_simp; ring
    have hp : 0 < y / Tc - x / Th := by
      rw [hg]; exact div_pos (mul_pos hy hd) (by positivity)
    have hxy : x - y = y * (Th - Tc) / (2 * Tc) := by
      rw [hx]; field_simp; ring
    refine ⟨mul_pos ?_ hp, ?_⟩
    · rw [hxy]; exact div_pos (mul_pos hy hd) (by positivity)
    · have e : 2 - carnot Th Tc = (Th + Tc) / Th := by
        unfold carnot
        field_simp
        ring
      rw [efficiency_eq hx0.ne' (sub_ne_zero.mp hp.ne'), e, hx]
      unfold carnot
      field_simp <;> ring
```

For quantum heat engines, within this fully thermalising, high-temperature qubit model, the efficiency at maximum work depends on which gap is held fixed. With Th = 2 and Tc = 1, for example, c = 1/2 and the two values are 1/4 and 1/3.

In a numerical calculation the optimisation is a one-dimensional scan of W, for which x(Th + Tc)/(2Th) or y(Th + Tc)/(2Tc) is a natural starting point when the gaps are small. Both populations are then close to 1/2, and subtracting them directly loses digits. The equivalent form

p_h − p_c = [tanh(y/(2Tc)) − tanh(x/(2Th))]/2

avoids subtracting two numbers near 1/2.

The same argument covers a working medium with Hamiltonian D·N, where N is a fixed operator with finitely many levels, not all equal, and D is the adjustable scale. To first order in D/T, the thermal mean of N falls by D/T times the variance of N in the fully mixed state. That variance replaces the qubit's factor 1/4 and cancels from the efficiency, so the two optimal values are unchanged.

## The Curzon–Ahlborn value lies between them

Put r = √(Tc/Th), so that 0 < r < 1 and c = 1 − r². The Curzon–Ahlborn value 1 − r is the efficiency at maximum power, not at maximum work per cycle, of a Carnot engine whose only irreversibility is heat exchange with the baths at rates proportional to the temperature differences. It compares with the two values found here as follows:

(1 − r) − c/2 = (1 − r)²/2 > 0,
c/(2 − c) − (1 − r) = r(1 − r)²/(1 + r²) > 0.

An engine of this model with x > 0 and y = rx has efficiency 1 − r and delivers positive work, but by these inequalities it is at neither of the two optima. The proof replaces the square root by r and gives `nlinarith` the positive products (1 − r)² and r(1 − r)².

```lean
/-- The Curzon-Ahlborn value `1 - √(Tc / Th)` lies strictly between `c / 2` and
`c / (2 - c)`, with `c` the Carnot efficiency. -/
theorem curzon_ahlborn_between {Th Tc : ℝ} (hc : 0 < Tc) (hT : Tc < Th) :
    carnot Th Tc / 2 < 1 - √(Tc / Th) ∧
      1 - √(Tc / Th) < carnot Th Tc / (2 - carnot Th Tc) := by
  have hh : 0 < Th := hc.trans hT
  have hq : 0 < Tc / Th := div_pos hc hh
  have h1 : Tc / Th < 1 := (div_lt_one hh).mpr hT
  have h0 : 0 < √(Tc / Th) := Real.sqrt_pos.mpr hq
  have h2 : √(Tc / Th) ^ 2 = Tc / Th := Real.sq_sqrt hq.le
  unfold carnot
  generalize √(Tc / Th) = r at h0 h2 ⊢
  rw [← h2] at h1 ⊢
  have hr : 0 < 1 - r := by nlinarith
  constructor
  · nlinarith [mul_pos hr hr]
  · rw [lt_div_iff₀ (by nlinarith [sq_nonneg r])]
    nlinarith [mul_pos h0 (mul_pos hr hr)]
```

## No pair of positive gaps is optimal in both senses

If both optimality conditions held, then

2Th·y = x(Th + Tc) and 2Tc·x = y(Th + Tc).

Multiplying the first by Th + Tc and inserting the second gives

x(Th + Tc)² = 4ThTc·x,

that is, x(Th − Tc)² = 0. This is impossible for x > 0 and Th > Tc. In Lean, `linear_combination` carries out this elimination.

```lean
/-- No pair of gaps with `x > 0` maximises the work in the cold gap and in the hot gap
at the same time. -/
theorem no_simultaneous_optimum {Th Tc x y : ℝ} (hc : 0 < Tc) (hT : Tc < Th) (hx : 0 < x) :
    ¬ ((∀ y', ottoWork Th Tc x y' ≤ ottoWork Th Tc x y) ∧
      (∀ x', ottoWork Th Tc x' y ≤ ottoWork Th Tc x y)) := by
  rintro ⟨h1, h2⟩
  have hh : 0 < Th := hc.trans hT
  have e1 := (cold_gap_optimal_iff hh hc x y).mp h1
  have e2 := (hot_gap_optimal_iff hh hc x y).mp h2
  rw [eq_div_iff (by positivity)] at e1 e2
  -- together the two optimality conditions force this product to vanish
  have h3 : x * (Th - Tc) ^ 2 = 0 := by
    linear_combination (-(Th + Tc)) * e1 - 2 * Th * e2
  exact (mul_pos hx (pow_pos (sub_pos.mpr hT) 2)).ne' h3

end

end QubitOttoMaximumWork
```

```lean
#print axioms QubitOttoMaximumWork.qubitWork_high_temperature
#print axioms QubitOttoMaximumWork.efficiency_at_maximum_work
#print axioms QubitOttoMaximumWork.curzon_ahlborn_between
#print axioms QubitOttoMaximumWork.no_simultaneous_optimum
```

```
'QubitOttoMaximumWork.qubitWork_high_temperature' depends on axioms: [propext, Classical.choice, Quot.sound]
'QubitOttoMaximumWork.efficiency_at_maximum_work' depends on axioms: [propext, Classical.choice, Quot.sound]
'QubitOttoMaximumWork.curzon_ahlborn_between' depends on axioms: [propext, Classical.choice, Quot.sound]
'QubitOttoMaximumWork.no_simultaneous_optimum' depends on axioms: [propext, Classical.choice, Quot.sound]
```
